import Mathlib

/-!
# Permittivity rise from dilute ellipsoidal water inclusions: sphere and thin-disc slopes

Water of relative permittivity e_w fills a small volume fraction w of a host of relative permittivity k, as randomly placed and oriented ellipsoids. Both media are linear and isotropic, the field is static, and d = e_w−k > 0. Along a principal axis with depolarization factor x, the ratio of interior to applied field is fx = f(x) = k/(k+xd); f13 is f(1/3), and fp13 is f′(1/3), the derivative with respect to x. An ellipsoid's three factors sum to 1 and are parametrized as La = x, Lb = (1−x)y, Lc = (1−x)(1−y). The slope of the mixture's permittivity with respect to w at w = 0 is taken as (d/3)[f(La)+f(Lb)+f(Lc)]. A spheroid has axial factor n, transverse factors (1−n)/2, and slope Sn with denominator 3Q. Sminus and Splus are the sphere and thin-disc slopes.
-/

open Real

namespace PermittivityRiseFromDiluteEllipsoidalWater

/-- The field ratio fx = k/(k + xd) satisfies fx = 1 − x·d·fx/k: in units of the applied field, the interior field is the applied field minus the depolarizing field. -/
theorem field_ratio_satisfies_depolarization_equation (k d x fx : ℝ) (hk : 0 < k) (hd : 0 < d) (hx : 0 < x) (efx : fx = k / (k + x * d)) :
    fx = 1 - x * d * fx / k := by
  subst efx
  field_simp
  ring

/-- For a spheroid, d/3 times the sum of the two transverse field ratios and the axial one equals Sn = kd[6k + (1 + 3n)d]/(3Q), where Q = (k + nd)[2k + (1 − n)d]. -/
theorem spheroid_slope_closed_form (k d n Q Sn : ℝ) (hk : 0 < k) (hd : 0 < d) (hn : 0 < n) (hne : 3 * Q ≠ 0)
    (hne1 : k + (1 - n) * d / 2 ≠ 0) (eQ : Q = (k + n * d) * (2 * k + (1 - n) * d))
    (eSn : Sn = k * d * (6 * k + (1 + 3 * n) * d) / (3 * Q)) :
    d / 3 * (2 * k / (k + (1 - n) * d / 2) + k / (k + n * d)) = Sn := by
  subst eSn eQ
  grind

/-- At n = 1/3, the spheroid slope formula gives the sphere value Sminus = 3k(e_w − k)/(e_w + 2k). -/
theorem spheroid_slope_at_sphere (k d e_w Sminus : ℝ) (hk : 0 < k) (hd : 0 < d)
    (hne : 3 * ((k + 1 / 3 * d) * (2 * k + (1 - 1 / 3) * d)) ≠ 0) (ee_w : e_w = k + d)
    (eSminus : Sminus = 3 * k * (e_w - k) / (e_w + 2 * k)) :
    k * d * (6 * k + (1 + 3 * (1 / 3)) * d) / (3 * ((k + 1 / 3 * d) * (2 * k + (1 - 1 / 3) * d))) = Sminus := by
  subst eSminus ee_w
  field_simp
  ring

/-- At n = 1, the spheroid slope formula gives the thin-disc value Splus = (e_w − k)(2e_w + k)/(3e_w). -/
theorem spheroid_slope_at_thin_disc (k d e_w Splus : ℝ) (hk : 0 < k) (hd : 0 < d)
    (hne : 3 * ((k + 1 * d) * (2 * k + (1 - 1) * d)) ≠ 0) (ee_w : e_w = k + d)
    (eSplus : Splus = (e_w - k) * (2 * e_w + k) / (3 * e_w)) :
    k * d * (6 * k + (1 + 3 * 1) * d) / (3 * ((k + 1 * d) * (2 * k + (1 - 1) * d))) = Splus := by
  subst eSplus ee_w
  field_simp
  ring

/-- The field ratio f(x) minus its tangent at depolarization factor 1/3 equals kd²(1 − 3x)²/[(3k + d)²(k + xd)]. -/
theorem field_ratio_minus_tangent (k d x f13 fp13 fx : ℝ) (hk : 0 < k) (hd : 0 < d) (hx : 0 < x)
    (ef13 : f13 = k / (k + 1 / 3 * d))
    (efp13 : fp13 = deriv (fun x ↦ k / (k + x * d)) (1 / 3)) (efx : fx = k / (k + x * d)) :
    fx - f13 - fp13 * (x - 1 / 3) = k * d ^ 2 * (1 - 3 * x) ^ 2 / ((3 * k + d) ^ 2 * (k + x * d)) := by
  subst efx efp13 ef13
  have hder : HasDerivAt (fun x ↦ k / (k + x * d)) _ (1 / 3) :=
    (hasDerivAt_const _ k).fun_div (((hasDerivAt_id' _).mul_const d).const_add k) (by positivity)
  rw [hder.deriv]
  field_simp
  ring

/-- The chord 1 − xd/e_w, which joins the values of f at depolarization factors 0 and 1, minus the field ratio f(x) equals d²x(1 − x)/[e_w(k + xd)]. -/
theorem chord_minus_field_ratio (k d x e_w fx : ℝ) (hk : 0 < k) (hd : 0 < d) (hx : 0 < x) (ee_w : e_w = k + d)
    (efx : fx = k / (k + x * d)) :
    1 - x * d / e_w - fx = d ^ 2 * x * (1 - x) / (e_w * (k + x * d)) := by
  subst efx ee_w
  field_simp
  ring

/-- The tangent to f at 1/3, summed over the three depolarization factors La, Lb, Lc and multiplied by d/3, equals the sphere slope Sminus. -/
theorem tangent_sum_eq_sphere_slope (k d x y La Lb Lc e_w Sminus f13 fp13 : ℝ) (hk : 0 < k) (hd : 0 < d) (hx : 0 < x)
    (hy : 0 < y) (eLa : La = x) (eLb : Lb = (1 - x) * y) (eLc : Lc = (1 - x) * (1 - y))
    (ee_w : e_w = k + d) (eSminus : Sminus = 3 * k * (e_w - k) / (e_w + 2 * k))
    (ef13 : f13 = k / (k + 1 / 3 * d))
    (efp13 : fp13 = deriv (fun x ↦ k / (k + x * d)) (1 / 3)) :
    d / 3 * (3 * f13 + fp13 * (La - 1 / 3 + (Lb - 1 / 3) + (Lc - 1 / 3))) = Sminus := by
  subst efp13 ef13 eSminus ee_w eLc eLb eLa
  have hder : HasDerivAt (fun x ↦ k / (k + x * d)) _ (1 / 3) :=
    (hasDerivAt_const _ k).fun_div (((hasDerivAt_id' _).mul_const d).const_add k) (by positivity)
  rw [hder.deriv]
  field_simp
  ring

/-- The chord of f from 0 to 1, summed over the three depolarization factors La, Lb, Lc and multiplied by d/3, equals the thin-disc slope Splus. -/
theorem chord_sum_eq_thin_disc_slope (k d x y La Lb Lc e_w Splus : ℝ) (hk : 0 < k) (hd : 0 < d) (hx : 0 < x) (hy : 0 < y)
    (eLa : La = x) (eLb : Lb = (1 - x) * y) (eLc : Lc = (1 - x) * (1 - y))
    (ee_w : e_w = k + d) (eSplus : Splus = (e_w - k) * (2 * e_w + k) / (3 * e_w)) :
    d / 3 * (1 - La * d / e_w + (1 - Lb * d / e_w) + (1 - Lc * d / e_w)) = Splus := by
  subst eSplus ee_w eLc eLb eLa
  field_simp
  ring

end PermittivityRiseFromDiluteEllipsoidalWater
